import Mathlib

/-!
# Photon-number generating functions of one-mode and two-mode squeezed vacuum

Bosonic modes start in the vacuum and are squeezed with strength r > 0. In the theorems, p is the mean photon number per mode, p = sinh²r, and z is the real argument of a generating function Σₙ P(n) zⁿ, where P(n) is the probability of counting n photons. Two closed forms are taken as premises. The single-mode squeezed vacuum has the generating function G₁(z) = 1/√(1 + p(1 − z²)), whose value at z is called G1. Each mode of the two-mode squeezed vacuum, taken alone, is thermal, with generating function G₂(z) = 1/(1 + p(1 − z)). The two modes hold equal photon numbers, so their total count has the generating function G₂(z²). The derivative of a generating function with respect to z at z = 1 is the mean count.
-/

open Real

namespace PhotonNumberGeneratingFunctionsOfOne

/-- The generating function G₂(z) = 1/(1 + p(1 − z)) of one mode of the two-mode squeezed vacuum has derivative p, the mean photon number, at z = 1. -/
theorem thermal_generating_function_deriv_at_one_eq_mean (p : ℝ) (hp : 0 < p) (hne : 1 + p * (1 - 1) ≠ 0) :
    deriv (fun z ↦ 1 / (1 + p * (1 - z))) 1 = p := by
  have hder : HasDerivAt (fun z ↦ 1 / (1 + p * (1 - z))) _ 1 :=
    (hasDerivAt_const _ 1).fun_div ((((hasDerivAt_id' _).const_sub 1).const_mul p).const_add 1) (by positivity)
  rw [hder.deriv]
  ring

/-- For z > 0 with 1 + p(1 − z²) > 0, the square of the single-mode generating function G1 equals 1/(1 + p(1 − z²)). This is G₂(z²), the generating function of the total count in the two-mode squeezed vacuum with the same p. -/
theorem single_mode_generating_function_sq_eq_two_mode_total (p z G1 : ℝ) (hp : 0 < p) (hz : 0 < z) (hne : √(1 + p * (1 - z ^ 2)) ≠ 0)
    (hne1 : 1 + p * (1 - z ^ 2) ≠ 0) (eG1 : G1 = 1 / √(1 + p * (1 - z ^ 2))) :
    G1 ^ 2 = 1 / (1 + p * (1 - z ^ 2)) := by
  subst eG1
  grind

end PhotonNumberGeneratingFunctionsOfOne
